import Mathlib

/-!
# Coupling constants of a magnetic bilayer from its equation of state

Two identical, uniformly magnetized ferromagnetic films without in-plane anisotropy are coupled across a nonmagnetic metal spacer. At angle θ between their magnetizations, the coupling energy per area is −j1·cos θ − j2·cos²θ, with the bilinear constant j1 and the biquadratic constant j2. The variable x = cos(θ/2) is the magnetization along the applied field H, averaged over both films and divided by the magnetization Mₛ of a film. With t the thickness of each film, b = μ₀HMₛt is the field expressed as an energy per area. Stationary energy with respect to x gives b(x) = −2(j1 − 2·j2)·x − 8·j2·x³, which is the starting point here. b0s is the derivative db/dx at x = 0, and bss is the value b(1), where the films are parallel.
-/

open Real

namespace CouplingConstantsOfAMagneticBilayer

/-- At x = 1, where the films are parallel, the expression for b(x) equals −2(j1 + 2·j2). -/
theorem field_at_parallel_alignment (j1 j2 : ℝ) :
    (-2) * (j1 - 2 * j2) * 1 - 8 * j2 * 1 ^ 3 = (-2) * (j1 + 2 * j2) := by
  ring

/-- The bilinear constant j1 is minus one quarter of the sum of the slope of b(x) at x = 0 and the value of b(x) at x = 1. -/
theorem bilinear_constant_from_initial_slope_and_end_value (j1 j2 b0s bss : ℝ)
    (eb0s : b0s = deriv (fun x ↦ (-2) * (j1 - 2 * j2) * x - 8 * j2 * x ^ 3) 0)
    (ebss : bss = (-2) * (j1 - 2 * j2) * 1 - 8 * j2 * 1 ^ 3) :
    (-(b0s + bss)) / 4 = j1 := by
  subst ebss eb0s
  have hder : HasDerivAt (fun x ↦ (-2) * (j1 - 2 * j2) * x - 8 * j2 * x ^ 3) _ 0 :=
    ((hasDerivAt_id' _).const_mul ((-2) * (j1 - 2 * j2))).fun_sub (((hasDerivAt_id' _).fun_pow 3).const_mul (8 * j2))
  rw [hder.deriv]
  ring

/-- The biquadratic constant j2 is one eighth of the difference between the slope of b(x) at x = 0 and the value of b(x) at x = 1. -/
theorem biquadratic_constant_from_initial_slope_and_end_value (j1 j2 b0s bss : ℝ)
    (eb0s : b0s = deriv (fun x ↦ (-2) * (j1 - 2 * j2) * x - 8 * j2 * x ^ 3) 0)
    (ebss : bss = (-2) * (j1 - 2 * j2) * 1 - 8 * j2 * 1 ^ 3) :
    (b0s - bss) / 8 = j2 := by
  subst ebss eb0s
  have hder : HasDerivAt (fun x ↦ (-2) * (j1 - 2 * j2) * x - 8 * j2 * x ^ 3) _ 0 :=
    ((hasDerivAt_id' _).const_mul ((-2) * (j1 - 2 * j2))).fun_sub (((hasDerivAt_id' _).fun_pow 3).const_mul (8 * j2))
  rw [hder.deriv]
  ring

end CouplingConstantsOfAMagneticBilayer
